import Mathlib

/-!
# Discrete energy of a two-node silicon pn junction

An abrupt silicon pn junction in equilibrium, with Boltzmann carriers and doping ∓N on its left and right sides, is discretized with four equally spaced nodes. Potentials are in units of V_T = k_BT/q, with zero where n = p = n_i. The interior nodes have potentials v (left) and w (right), and the outer nodes are neutral contacts at −a and a, where a = arsinh(N/(2n_i)). The coefficient k is h²/L², with node spacing h and L² = εV_T/(qN), where ε is the permittivity. The function being differentiated is the discrete energy whose stationarity conditions are Gauss's law at the interior nodes, divided by the link coefficient εA/h, with A the face area. The numbers v, w, a and k are all assumed positive.
-/

open Real

namespace DiscreteEnergyOfATwoNode

/-- The derivative of the discrete energy with respect to the right node's potential w equals the outward electric flux from that node's box minus the charge inside it, in units of εAV_T/h. -/
theorem deriv_energy_right_node_eq_flux_sub_charge (v w a k : ℝ) (hv : 0 < v) (hw : 0 < w) (ha : 0 < a) (hk : 0 < k) :
    deriv (fun w ↦ ((v + a) ^ 2 + (w - v) ^ 2 + (w - a) ^ 2) / 2 + k * (cosh v + v * sinh a + cosh w - w * sinh a) / sinh a) w = 2 * w - v - a + k * (sinh w / sinh a - 1) := by
  have hder : HasDerivAt (fun w ↦ ((v + a) ^ 2 + (w - v) ^ 2 + (w - a) ^ 2) / 2 + k * (cosh v + v * sinh a + cosh w - w * sinh a) / sinh a) _ w :=
    ((((((hasDerivAt_id' _).sub_const v).fun_pow 2).const_add ((v + a) ^ 2)).fun_add (((hasDerivAt_id' _).sub_const a).fun_pow 2)).div_const 2).fun_add (((((hasDerivAt_id' _).cosh.const_add (cosh v + v * sinh a)).fun_sub ((hasDerivAt_id' _).mul_const (sinh a))).const_mul k).div_const (sinh a))
  rw [hder.deriv]
  field_simp
  ring

/-- The derivative of the discrete energy with respect to the left node's potential v equals the outward electric flux from that node's box minus the charge inside it, in units of εAV_T/h. -/
theorem deriv_energy_left_node_eq_flux_sub_charge (v w a k : ℝ) (hv : 0 < v) (hw : 0 < w) (ha : 0 < a) (hk : 0 < k) :
    deriv (fun v ↦ ((v + a) ^ 2 + (w - v) ^ 2 + (w - a) ^ 2) / 2 + k * (cosh v + v * sinh a + cosh w - w * sinh a) / sinh a) v = 2 * v - w + a + k * (sinh v / sinh a + 1) := by
  have hder : HasDerivAt (fun v ↦ ((v + a) ^ 2 + (w - v) ^ 2 + (w - a) ^ 2) / 2 + k * (cosh v + v * sinh a + cosh w - w * sinh a) / sinh a) _ v :=
    ((((((hasDerivAt_id' _).add_const a).fun_pow 2).fun_add (((hasDerivAt_id' _).const_sub w).fun_pow 2)).add_const ((w - a) ^ 2)).div_const 2).fun_add ((((((hasDerivAt_id' _).cosh.fun_add ((hasDerivAt_id' _).mul_const (sinh a))).add_const (cosh w)).sub_const (w * sinh a)).const_mul k).div_const (sinh a))
  rw [hder.deriv]
  field_simp
  ring

end DiscreteEnergyOfATwoNode
